import Mathlib

/-!
# Two algebraic steps in Dyakonov–Perel spin relaxation of a Rashba layer

A two-dimensional electron gas has one parabolic band with effective mass mm, Rashba coefficient aa and sheet density nn. Collisions are elastic, isotropic and spin-conserving, with collision time tp; hb is ħ and ee the elementary charge. Temperature and magnetic field are zero, the spin splitting is small compared with the Fermi energy, and a kinetic equation applies.

With k_F² = 2π·nn, a spin precesses through the angle u = 2·aa·k_F·tp/hb per collision time. For u ≪ 1, polarization normal to the layer relaxes at the rate Γ₀ = 4·aa²·k_F²·tp/hb². The Drude sheet conductance is G = nn·ee²·tp/mm.

Without assuming small u, in-plane polarization has modes proportional to exp(−v·t/tp), where t is time and v is the decay rate multiplied by tp. They obey v(1 − v)² = (u²/2)(1 − 2v). This condition and the formula for Γ₀ are taken as given.
-/

open Real

namespace TwoAlgebraicStepsInDyakonovPerel

/-- For positive parameters, the weak-precession rate Γ₀ = 4·aa²·(2π·nn)·tp/hb² equals 8π·mm·aa²·G/(ee²·hb²), where G = nn·ee²·tp/mm is the Drude sheet conductance. -/
theorem relaxation_rate_in_terms_of_sheet_conductance (aa hb tp nn mm ee : ℝ) (haa : 0 < aa) (hhb : 0 < hb) (htp : 0 < tp) (hnn : 0 < nn)
    (hmm : 0 < mm) (hee : 0 < ee) :
    4 * aa ^ 2 * (2 * π * nn) * tp / hb ^ 2 = 8 * π * mm * aa ^ 2 * (nn * ee ^ 2 * tp / mm) / (ee ^ 2 * hb ^ 2) := by
  field_simp
  ring

/-- For a positive dimensionless decay rate v ≠ 1, the factor (1 − 2v)/(1 − v)², which multiplies u²/2 in the in-plane decay condition divided by (1 − v)², equals 1 − v²/(1 − v)². -/
theorem in_plane_decay_factor_eq_one_sub_square_ratio (v : ℝ) (hv : 0 < v) (hne : (1 - v) ^ 2 ≠ 0) :
    (1 - 2 * v) / (1 - v) ^ 2 = 1 - v ^ 2 / (1 - v) ^ 2 := by
  grind

end TwoAlgebraicStepsInDyakonovPerel
